import Mathlib

/-!
# Thermal response of a die to a cosine heat flux

A rectangular die of thickness t and constant thermal conductivity k conducts heat steadily, with no heat released inside. Heat enters at the face z = 0 and leaves at the base z = t, through a uniform heat transfer coefficient h, to a coolant of uniform temperature; z is the depth below the heated face. The sides, among them those at x = 0 and x = L, are adiabatic. One component of the entering heat flux varies along the die as cos(kap·x), where kap = mπ/L and m is a positive integer. Its contribution to the temperature rise above the coolant is the flux amplitude times cos(kap·x) times the depth profile

f(z) = (cosh(kap·(t − z)) + h/(k·kap)·sinh(kap·(t − z))) / (k·kap·sinh(kap·t) + h·cosh(kap·t)).

The theorems write this profile out in full.
-/

open Real

namespace ThermalResponseOfADieTo

/-- At the heated face, −k times the derivative of the depth profile with respect to z equals 1. -/
theorem depth_profile_has_unit_flux_at_heated_face (t k h kap : ℝ) (ht : 0 < t) (hk : 0 < k) (hh : 0 < h) (hkap : 0 < kap) :
    (-k) * deriv (fun z ↦ (cosh (kap * (t - z)) + h / (k * kap) * sinh (kap * (t - z))) / (k * kap * sinh (kap * t) + h * cosh (kap * t))) 0 = 1 := by
  have hder : HasDerivAt (fun z ↦ (cosh (kap * (t - z)) + h / (k * kap) * sinh (kap * (t - z))) / (k * kap * sinh (kap * t) + h * cosh (kap * t))) _ 0 :=
    ((((hasDerivAt_id' _).const_sub t).const_mul kap).cosh.fun_add ((((hasDerivAt_id' _).const_sub t).const_mul kap).sinh.const_mul (h / (k * kap)))).div_const (k * kap * sinh (kap * t) + h * cosh (kap * t))
  rw [hder.deriv]
  field_simp
  ring

/-- At the base, −k times the derivative of the depth profile with respect to z equals h times the value of the profile there. -/
theorem depth_profile_satisfies_base_condition (t k h kap : ℝ) (ht : 0 < t) (hk : 0 < k) (hh : 0 < h) (hkap : 0 < kap) :
    (-k) * deriv (fun z ↦ (cosh (kap * (t - z)) + h / (k * kap) * sinh (kap * (t - z))) / (k * kap * sinh (kap * t) + h * cosh (kap * t))) t = h * ((cosh (kap * (t - t)) + h / (k * kap) * sinh (kap * (t - t))) / (k * kap * sinh (kap * t) + h * cosh (kap * t))) := by
  have hder : HasDerivAt (fun z ↦ (cosh (kap * (t - z)) + h / (k * kap) * sinh (kap * (t - z))) / (k * kap * sinh (kap * t) + h * cosh (kap * t))) _ t :=
    ((((hasDerivAt_id' _).const_sub t).const_mul kap).cosh.fun_add ((((hasDerivAt_id' _).const_sub t).const_mul kap).sinh.const_mul (h / (k * kap)))).div_const (k * kap * sinh (kap * t) + h * cosh (kap * t))
  rw [hder.deriv]
  simp only [Real.sinh_eq, Real.cosh_eq, Real.tanh_eq_sinh_div_cosh]
  field_simp
  ring

/-- The value of the depth profile at the heated face equals (t/k)·(u + B·tanh u) / (u·(B + u·tanh u)), where u = kap·t and B = h·t/k. -/
theorem depth_profile_at_heated_face_eq_tanh_form (t k h kap : ℝ) (ht : 0 < t) (hk : 0 < k) (hh : 0 < h) (hkap : 0 < kap) :
    (cosh (kap * (t - 0)) + h / (k * kap) * sinh (kap * (t - 0))) / (k * kap * sinh (kap * t) + h * cosh (kap * t)) = t / k * (kap * t + h * t / k * tanh (kap * t)) / (kap * t * (h * t / k + kap * t * tanh (kap * t))) := by
  simp only [Real.sinh_eq, Real.cosh_eq, Real.tanh_eq_sinh_div_cosh]
  field_simp
  ring

end ThermalResponseOfADieTo
